import Mathlib

/-!
# Silicide loss when the unreacted metal is stripped

A bath strips unreacted metal from a wafer and slowly attacks the silicide. Etching is isotropic, with constant rates uniform within each material. The nominal metal thickness is h1, and the largest etch depth is h1(1+u1). The overetch o1 is the added time as a fraction of the clearing time. The selectivity S1 is the metal etch rate divided by the silicide rate. A flat silicide face initially under metal of thickness c1, if exposed, loses (h1(1+u1)(1+o1) − c1)/S1; the allowed loss is Da1. The silicide has initial thickness d1, constant resistivity and carries all lateral current, so its sheet resistance is inversely proportional to its thickness; the allowed fractional rise is e1. For a two-layer metal, S1 and S2 denote the layers' selectivities and w and 1−w their thickness fractions; the stack selectivity S obeys 1/S = w/S1 + (1−w)/S2.
-/

open Real

namespace SilicideLossWhenTheUnreactedMetal

/-- If the metal etch rate falls short by the fraction o1/(1+o1), the reduced rate factor times the time factor 1+o1 of the overetch equals exactly 1. -/
theorem overetch_compensates_rate_shortfall (o1 : ℝ) (ho1 : 0 < o1) :
    (1 - o1 / (1 + o1)) * (1 + o1) = 1 := by
  field_simp
  ring

/-- At the overetch (S1·Da1 + c1)/(h1(1+u1)) − 1, the expression for the loss of silicide under a cover c1 equals the allowed loss Da1. -/
theorem loss_at_overetch_limit_equals_allowed_loss (h1 u1 c1 S1 Da1 : ℝ) (hh1 : 0 < h1) (hu1 : 0 < u1) (hc1 : 0 < c1) (hS1 : 0 < S1)
    (hDa1 : 0 < Da1) :
    (h1 * (1 + u1) * (1 + ((S1 * Da1 + c1) / (h1 * (1 + u1)) - 1)) - c1) / S1 = Da1 := by
  field_simp
  ring

/-- Thinning the silicide from d1 by d1·e1/(1+e1) raises its sheet resistance by exactly the fraction e1. -/
theorem sheet_resistance_rise_at_allowed_loss (d1 e1 : ℝ) (hd1 : 0 < d1) (he1 : 0 < e1) (hne : d1 - d1 * e1 / (1 + e1) ≠ 0) :
    d1 / (d1 - d1 * e1 / (1 + e1)) - 1 = e1 := by
  field_simp
  ring

/-- The thickness-weighted arithmetic mean of the two layer selectivities, multiplied by the reciprocal w/S1 + (1−w)/S2 of their weighted harmonic mean, equals 1 + w(1−w)(S1−S2)²/(S1·S2). -/
theorem ratio_of_arithmetic_to_harmonic_mean_selectivity (S1 S2 w : ℝ) (hS1 : 0 < S1) (hS2 : 0 < S2) (hw : 0 < w) :
    (w * S1 + (1 - w) * S2) * (w / S1 + (1 - w) / S2) = 1 + w * (1 - w) * (S1 - S2) ^ 2 / (S1 * S2) := by
  field_simp
  ring

end SilicideLossWhenTheUnreactedMetal
